import Mathlib

/-!
# Tunnelling doublet with a bias: parameters from splittings at three electric fields

Two localised states with dipole moments ±μ₀, modelling NH₃ inversion, are coupled by the tunnelling element −d/2 and differ in energy by the zero-field bias b. A field x·F₁ adds s·x to the bias, where s = 2μ₀F₁; d and s are positive. The squared level splitting is taken as Y = d²+(b+s·x)². Ym, Y0, Yp are its values at x = −1, 0, 1; xm, x0, xp denote the corresponding unsquared splittings, and s2 the value of s² inferred from them.

With field errors, the setting x gives the true field (k·x+w)·F₁, with scale factor k > 0 and offset w in units of F₁. Za, Zb, Zc are then the squared splittings at settings −1, 0, 1.

G is the first-order standard deviation of the inferred d divided by the common standard deviation of the three independent splitting readings; r = b/s.
-/

open Real

namespace TunnellingDoubletWithABiasParameters

/-- The mean of the squared splittings at the fields F₁ and −F₁ exceeds the squared zero-field splitting by s², the square of the bias change produced by F₁. -/
theorem bias_step_squared_from_three_splittings (d s b Y0 Ym Yp : ℝ) (hd : 0 < d) (hs : 0 < s) (eY0 : Y0 = d ^ 2 + (b + s * 0) ^ 2)
    (eYm : Ym = d ^ 2 + (b + s * (-1)) ^ 2) (eYp : Yp = d ^ 2 + (b + s * 1) ^ 2) :
    (Yp + Ym) / 2 - Y0 = s ^ 2 := by
  subst eYp eYm eY0
  ring

/-- The squared splitting at F₁ minus that at −F₁, divided by 4s, equals the zero-field bias b. -/
theorem zero_field_bias_from_opposite_fields (d s b Ym Yp : ℝ) (hd : 0 < d) (hs : 0 < s) (eYm : Ym = d ^ 2 + (b + s * (-1)) ^ 2)
    (eYp : Yp = d ^ 2 + (b + s * 1) ^ 2) :
    (Yp - Ym) / (4 * s) = b := by
  subst eYp eYm
  field_simp
  ring

/-- With s2 = (xp² + xm²)/2 − x0², the expression 16·s2·x0² − (xp² − xm²)², which is 16s²d² in the model, factorises into (xp + xm)² − 4·x0² and 4·x0² − (xp − xm)². -/
theorem inversion_expression_factorises (xm x0 xp s2 : ℝ) (hxm : 0 < xm) (hx0 : 0 < x0) (hxp : 0 < xp)
    (es2 : s2 = (xp ^ 2 + xm ^ 2) / 2 - x0 ^ 2) :
    16 * s2 * x0 ^ 2 - (xp ^ 2 - xm ^ 2) ^ 2 = ((xp + xm) ^ 2 - 4 * x0 ^ 2) * (4 * x0 ^ 2 - (xp - xm) ^ 2) := by
  subst es2
  ring

/-- The squared splitting at any field x·F₁ equals the quadratic Lagrange interpolation of its values at −F₁, 0 and F₁. -/
theorem squared_splitting_lagrange_interpolation (d s b x Y Y0 Ym Yp : ℝ) (hd : 0 < d) (hs : 0 < s) (eY : Y = d ^ 2 + (b + s * x) ^ 2)
    (eY0 : Y0 = d ^ 2 + (b + s * 0) ^ 2) (eYm : Ym = d ^ 2 + (b + s * (-1)) ^ 2)
    (eYp : Yp = d ^ 2 + (b + s * 1) ^ 2) :
    x * (x - 1) / 2 * Ym + (1 - x ^ 2) * Y0 + x * (x + 1) / 2 * Yp = Y := by
  subst eYp eYm eY0 eY
  ring

/-- Applied to the three squared splittings read with a field scale factor k and an offset w, the inversion formula for the squared tunnelling splitting still returns d², its denominator being assumed nonzero. -/
theorem inferred_tunnelling_splitting_unaffected_by_field_errors (d s k b w Za Zb Zc : ℝ) (hd : 0 < d) (hs : 0 < s) (hk : 0 < k)
    (hne : 16 * ((Zc + Za) / 2 - Zb) ≠ 0) (eZa : Za = d ^ 2 + (b + s * (w - k)) ^ 2)
    (eZb : Zb = d ^ 2 + (b + s * w) ^ 2) (eZc : Zc = d ^ 2 + (b + s * (w + k)) ^ 2) :
    Zb - (Zc - Za) ^ 2 / (16 * ((Zc + Za) / 2 - Zb)) = d ^ 2 := by
  subst eZc eZb eZa
  grind

/-- With field errors, the squared splitting at setting 1 minus that at setting −1, divided by four times the true bias step s·k, equals b + s·w: the zero-field bias plus the bias due to the field offset. -/
theorem inferred_bias_shifted_by_field_offset (d s k b w Za Zc : ℝ) (hd : 0 < d) (hs : 0 < s) (hk : 0 < k)
    (eZa : Za = d ^ 2 + (b + s * (w - k)) ^ 2) (eZc : Zc = d ^ 2 + (b + s * (w + k)) ^ 2) :
    (Zc - Za) / (4 * s * k) = b + s * w := by
  subst eZc eZa
  field_simp
  ring

/-- The squared splitting at the field 2F₁ equals the combination Ym − 3·Y0 + 3·Yp of the squared splittings at −F₁, 0 and F₁. -/
theorem squared_splitting_at_double_field (d s b Y0 Ym Yp : ℝ) (hd : 0 < d) (hs : 0 < s) (eY0 : Y0 = d ^ 2 + (b + s * 0) ^ 2)
    (eYm : Ym = d ^ 2 + (b + s * (-1)) ^ 2) (eYp : Yp = d ^ 2 + (b + s * 1) ^ 2) :
    Ym - 3 * Y0 + 3 * Yp = d ^ 2 + (b + s * 2) ^ 2 := by
  subst eYp eYm eY0
  ring

/-- For b = s, that is r = 1, where the bias vanishes at the field −F₁, the expression [r²(r+1)²·Ym/4 + (1−r²)²·Y0 + r²(r−1)²·Yp/4]/d² for the squared error factor G² equals 1. -/
theorem error_factor_one_when_bias_equals_step (d s : ℝ) (hd : 0 < d) (hs : 0 < s) :
    ((s / s) ^ 2 * (s / s + 1) ^ 2 * (d ^ 2 + (s + s * (-1)) ^ 2) / 4 + (1 - (s / s) ^ 2) ^ 2 * (d ^ 2 + (s + s * 0) ^ 2) + (s / s) ^ 2 * (s / s - 1) ^ 2 * (d ^ 2 + (s + s * 1) ^ 2) / 4) / d ^ 2 = 1 := by
  field_simp
  ring

/-- For b = −s, that is r = −1, where the bias vanishes at the field F₁, the expression [r²(r+1)²·Ym/4 + (1−r²)²·Y0 + r²(r−1)²·Yp/4]/d² for the squared error factor G² equals 1. -/
theorem error_factor_one_when_bias_equals_minus_step (d s : ℝ) (hd : 0 < d) (hs : 0 < s) :
    (((-s) / s) ^ 2 * ((-s) / s + 1) ^ 2 * (d ^ 2 + ((-s) + s * (-1)) ^ 2) / 4 + (1 - ((-s) / s) ^ 2) ^ 2 * (d ^ 2 + ((-s) + s * 0) ^ 2) + ((-s) / s) ^ 2 * ((-s) / s - 1) ^ 2 * (d ^ 2 + ((-s) + s * 1) ^ 2) / 4) / d ^ 2 = 1 := by
  field_simp
  ring

end TunnellingDoubletWithABiasParameters
